import Mathlib

/-!
# Occupation of a phosphorus donor coupled to an oscillating cantilever

A phosphorus donor in silicon, ionised (one state) or neutral (two spin states), exchanges electrons with a reservoir at temperature T by Markovian tunnelling. Its electron energy E is counted from the chemical potential, and u = E/(k_B T). The tunnelling rate per spin is taken as Γ = gam·exp(b·u), with prefactor gam and dimensionless coefficient b. With the Fermi factor f = 1/(1 + exp u), the filling rate is Rin = 2Γf, the emptying rate Rout = Γ(1 − f), and the stationary occupation Pst = Rin/(Rin + Rout).

A cantilever displacement x = a·cos(w·t), with small amplitude a, angular frequency w and time t, shifts E by A·x. At the working point, G is the total relaxation rate Rin + Rout, chi = −dPst/dE is the susceptibility, and dp is the occupation's deviation from its stationary value there. The theorems assume u, b, gam, w, G, t, a, A, chi positive.
-/

open Real

namespace OccupationOfAPhosphorusDonorCoupled

/-- The derivative of the stationary occupation Pst with respect to the reduced energy u equals −Pst·(1 − Pst). -/
theorem stationary_occupation_derivative (u b gam Rin Rout Pst : ℝ) (hu : 0 < u) (hb : 0 < b) (hgam : 0 < gam)
    (eRin : Rin = 2 * gam * exp (b * u) / (1 + exp u))
    (eRout : Rout = gam * exp (b * u) / (1 + exp (-u))) (ePst : Pst = Rin / (Rin + Rout)) :
    deriv (fun u ↦ 2 * gam * exp (b * u) / (1 + exp u) / (2 * gam * exp (b * u) / (1 + exp u) + gam * exp (b * u) / (1 + exp (-u)))) u = (-Pst) * (1 - Pst) := by
  subst ePst eRout eRin
  have hder : HasDerivAt (fun u ↦ 2 * gam * exp (b * u) / (1 + exp u) / (2 * gam * exp (b * u) / (1 + exp u) + gam * exp (b * u) / (1 + exp (-u)))) _ u :=
    ((((hasDerivAt_id' _).const_mul b).exp.const_mul (2 * gam)).fun_div ((hasDerivAt_id' _).exp.const_add 1) (by positivity)).fun_div (((((hasDerivAt_id' _).const_mul b).exp.const_mul (2 * gam)).fun_div ((hasDerivAt_id' _).exp.const_add 1) (by positivity)).fun_add ((((hasDerivAt_id' _).const_mul b).exp.const_mul gam).fun_div ((hasDerivAt_id' _).fun_neg.exp.const_add 1) (by positivity))) (by positivity)
  rw [hder.deriv]
  simp only [Real.exp_add, Real.exp_sub, Real.exp_neg]
  field_simp
  ring

/-- The periodic deviation dp = −chi·A·a·G·(G·cos(w·t) + w·sin(w·t))/(G² + w²) satisfies the linearised rate equation: its time derivative equals −G·(dp + chi·A·a·cos(w·t)). -/
theorem periodic_occupation_solves_linearised_rate_equation (w G t a A chi dp : ℝ) (hw : 0 < w) (hG : 0 < G) (ht : 0 < t) (ha : 0 < a) (hA : 0 < A)
    (hchi : 0 < chi)
    (edp : dp = (-chi) * A * a * G * (G * cos (w * t) + w * sin (w * t)) / (G ^ 2 + w ^ 2)) :
    deriv (fun t ↦ (-chi) * A * a * G * (G * cos (w * t) + w * sin (w * t)) / (G ^ 2 + w ^ 2)) t = (-G) * (dp + chi * A * a * cos (w * t)) := by
  subst edp
  have hder : HasDerivAt (fun t ↦ (-chi) * A * a * G * (G * cos (w * t) + w * sin (w * t)) / (G ^ 2 + w ^ 2)) _ t :=
    (((((hasDerivAt_id' _).const_mul w).cos.const_mul G).fun_add (((hasDerivAt_id' _).const_mul w).sin.const_mul w)).const_mul ((-chi) * A * a * G)).div_const (G ^ 2 + w ^ 2)
  rw [hder.deriv]
  field_simp
  ring

/-- The total relaxation rate Rin + Rout, multiplied by 1 − Pst/2, equals the tunnelling rate per spin Γ = gam·exp(b·u). -/
theorem rate_per_spin_from_total_rate (u b gam Rin Rout Pst : ℝ) (hu : 0 < u) (hb : 0 < b) (hgam : 0 < gam)
    (eRin : Rin = 2 * gam * exp (b * u) / (1 + exp u))
    (eRout : Rout = gam * exp (b * u) / (1 + exp (-u))) (ePst : Pst = Rin / (Rin + Rout)) :
    (1 - Pst / 2) * (Rin + Rout) = gam * exp (b * u) := by
  subst ePst eRout eRin
  simp only [Real.exp_add, Real.exp_sub, Real.exp_neg]
  field_simp
  ring

end OccupationOfAPhosphorusDonorCoupled
